import Mathlib

/-!
# Error mode of the averaged harmonic-balance preconditioner under cosine modulation

A Newton step of harmonic balance at a node with constant capacitance C requires the periodic solution of C dv/dt + g(t)v = i(t), with voltage correction v, current residual i, and conductance g of period 2π/ω and mean g₀ > 0. The averaged preconditioner iterates with g₀ on the left and (g − g₀)v taken from the previous sweep. Without harmonic truncation, a nonzero eigenvalue λ of the error iteration would need a 2π-periodic solution of x dε/dθ + (1 + u/λ)ε = 0, where u = g/g₀ − 1.

Here th is the phase θ = ωt, x = ωC/g₀ is the susceptance ratio, md is the modulation depth in u = md·cos θ, and lam is the trial eigenvalue λ. The numbers x, md and lam are real and positive. The symbol sol is the value at th of ε(θ) = exp[−(θ + md·sin θ/λ)/x].
-/

open Real

namespace ErrorModeOfTheAveragedHarmonic

/-- The function ε(θ) = exp[−(θ + md·sin θ/λ)/x] satisfies x(dε/dθ)/ε + 1 + md·cos θ/λ = 0, the eigenvalue equation divided by ε. The identity is written with 1 added to both sides. -/
theorem error_mode_solves_eigenvalue_ode (x lam md th sol : ℝ) (hx : 0 < x) (hlam : 0 < lam) (hmd : 0 < md)
    (esol : sol = exp ((-(th + md * sin th / lam)) / x)) :
    x * deriv (fun th ↦ exp ((-(th + md * sin th / lam)) / x)) th / sol + 1 + md * cos th / lam + 1 = 1 := by
  subst esol
  have hder : HasDerivAt (fun th ↦ exp ((-(th + md * sin th / lam)) / x)) _ th :=
    (((hasDerivAt_id' _).fun_add (((hasDerivAt_id' _).sin.const_mul md).div_const lam)).fun_neg.div_const x).exp
  rw [hder.deriv]
  field_simp
  ring

/-- Over one period the same function changes by the factor ε(2π)/ε(0) = exp(−2π/x), whatever the positive trial eigenvalue λ and modulation depth md. -/
theorem error_mode_ratio_over_one_period (x lam md : ℝ) (hx : 0 < x) (hlam : 0 < lam) (hmd : 0 < md) :
    exp ((-(2 * π + md * sin (2 * π) / lam)) / x) / exp ((-(0 + md * sin 0 / lam)) / x) = exp ((-2) * π / x) := by
  norm_num

end ErrorModeOfTheAveragedHarmonic
